import Mathlib

/-!
# Mean overlay variance for lithography masks in star alignment

One metal level is patterned with N masks. In star alignment, every mask after the first (an outer mask) aligns to the same mark of mask 1. Its link error is the mark's apparent shift, with standard deviation a, plus its own exposure error, with standard deviation b. These errors are assumed mutually independent with zero mean.

The N − 1 pairs containing mask 1 then have overlay variance a² + b². In the (N − 1)(N − 2)/2 pairs of outer masks the shared shift cancels, leaving 2b². Wrongly treating the links as independent gives outer pairs 2(a² + b²), and a mean over all N(N − 1)/2 pairs of 2(N − 1)(a² + b²)/N. The theorems take these variances as given and verify the algebra, with a, b and N positive real numbers.
-/

open Real

namespace MeanOverlayVarianceForLithographyMasks

/-- The star's summed pair variances, (N − 1)(a² + b²) + (N − 1)(N − 2)b², divided by the nonzero number of pairs N(N − 1)/2, give the mean overlay variance 2(a² + (N − 1)b²)/N. -/
theorem star_mean_overlay_variance (a b N : ℝ) (ha : 0 < a) (hb : 0 < b) (hN : 0 < N) (hne : N * (N - 1) / 2 ≠ 0) :
    ((N - 1) * (a ^ 2 + b ^ 2) + (N - 1) * (N - 2) * b ^ 2) / (N * (N - 1) / 2) = 2 * (a ^ 2 + (N - 1) * b ^ 2) / N := by
  grind

/-- The star's mean overlay variance computed as if the links were independent, 2(N − 1)(a² + b²)/N, minus the mean that accounts for the shared mark shift, 2(a² + (N − 1)b²)/N, equals 2(N − 2)a²/N. -/
theorem error_in_star_mean_variance_from_independent_links (a b N : ℝ) (ha : 0 < a) (hb : 0 < b) (hN : 0 < N) :
    2 * (N - 1) * (a ^ 2 + b ^ 2) / N - 2 * (a ^ 2 + (N - 1) * b ^ 2) / N = 2 * (N - 2) * a ^ 2 / N := by
  ring

end MeanOverlayVarianceForLithographyMasks
